import Mathlib

/-!
# Silicon self-interstitials in several states: enthalpy variance and equilibrium amount

Silicon self-interstitials occur in several states, such as different charge states. They are dilute, do not interact, and are in thermal equilibrium at fixed pressure and Fermi level.

For three states, h1, h2, h3 are the formation enthalpies and b = 1/(kT). The weights w1, w2, w3 are each the state's degeneracy times exp(S/k), with S its formation entropy. Z3 is the total concentration divided by the site density, q1, q2, q3 are the fractions of interstitials in each state, and av1 and av2 are the population means of the enthalpy and of its square.

For a trial mixture of fixed composition, amount is the total defect concentration divided by the site density. The free energy change per site, times −b, is amount · (gg − ln amount + 1). Here gg = Σ ξ (ln w − b h − ln ξ), summed over the states, with ξ the trial fraction of each state.
-/

open Real

namespace SiliconSelfInterstitialsInSeveralStates

/-- For three states, the variance of the formation enthalpy over the population equals the sum over pairs of states of the product of their fractions times the squared difference of their enthalpies. -/
theorem enthalpy_variance_eq_sum_over_pairs (b h1 h2 h3 w1 w2 w3 Z3 q1 q2 q3 av1 av2 : ℝ) (hb : 0 < b) (hh1 : 0 < h1) (hh2 : 0 < h2)
    (hh3 : 0 < h3) (hw1 : 0 < w1) (hw2 : 0 < w2) (hw3 : 0 < w3)
    (eZ3 : Z3 = w1 * exp ((-b) * h1) + w2 * exp ((-b) * h2) + w3 * exp ((-b) * h3))
    (eq1 : q1 = w1 * exp ((-b) * h1) / Z3) (eq2 : q2 = w2 * exp ((-b) * h2) / Z3)
    (eq3 : q3 = w3 * exp ((-b) * h3) / Z3) (eav1 : av1 = q1 * h1 + q2 * h2 + q3 * h3)
    (eav2 : av2 = q1 * h1 ^ 2 + q2 * h2 ^ 2 + q3 * h3 ^ 2) :
    av2 - av1 ^ 2 = q1 * q2 * (h1 - h2) ^ 2 + q1 * q3 * (h1 - h3) ^ 2 + q2 * q3 * (h2 - h3) ^ 2 := by
  subst eav2 eav1 eq3 eq2 eq1 eZ3
  field_simp
  ring

/-- At fixed composition, the derivative of −b times the free energy change per site with respect to the amount of defects is zero where the amount equals exp(gg). -/
theorem deriv_neg_b_mul_free_energy_eq_zero_at_exp (gg : ℝ) :
    deriv (fun amount ↦ amount * (gg - log amount + 1)) (exp gg) = 0 := by
  have hder : HasDerivAt (fun amount ↦ amount * (gg - log amount + 1)) _ (exp gg) :=
    (hasDerivAt_id' _).fun_mul ((((hasDerivAt_id' _).log (by positivity)).const_sub gg).add_const 1)
  rw [hder.deriv]
  norm_num

/-- When the amount of defects equals exp(gg), −b times the free energy change per site is also exp(gg). -/
theorem neg_b_mul_free_energy_at_exp (gg : ℝ) :
    exp gg * (gg - log (exp gg) + 1) = exp gg := by
  norm_num

end SiliconSelfInterstitialsInSeveralStates
